import Mathlib

/-!
# Staging variables for a path-integral ring of beads

In the path integral for one coordinate of a quantum particle, Pn beads at positions q1, q2, … form a closed ring with spring sum S = Σⱼ(qⱼ−qⱼ₊₁)². With xⱼ = qⱼ−q₁, the staging variable of bead k ≥ 2 is uₖ = xₖ−(k−1)xₖ₊₁/k. The free ring, with weight exp(−S/(2σ²)), has covariances ⟨xⱼxₗ⟩ = σ²(j−1)(Pn+1−l)/Pn for j ≤ l, and ⟨uₖ²⟩ = ⟨uₖxₖ⟩; these are taken as given. The theorems treat k and Pn as real numbers.

In the completions of squares, x is xₖ and y is xₖ₊₁. For unequal springs, tau is the variance of the link from bead k to bead k+1, and t is the sum of the preceding links' variances.

In the three-bead identities, x, y, z are instead the steps of a random walk, closed into a ring (a bridge) by x₂ = x−(x+y+z)/3, x₃ = x+y−2(x+y+z)/3, x₄ = 0.
-/

open Real

namespace StagingVariablesForAPathIntegral

/-- For k > 0 and k ≠ 1, a spring of strength 1/(k−1) from bead 1 to bead k plus a unit spring from bead k to bead k+1 equals k/(k−1) times uₖ² plus a spring of strength 1/k from bead 1 to bead k+1. -/
theorem complete_square_equal_springs (x y k : ℝ) (hk : 0 < k) (hne : k - 1 ≠ 0) :
    x ^ 2 / (k - 1) + (x - y) ^ 2 = k / (k - 1) * (x - (k - 1) * y / k) ^ 2 + y ^ 2 / k := by
  field_simp
  ring

/-- For a closed ring of five beads, the spring sum in staging variables is S = 2u₂² + (3/2)u₃² + (4/3)u₄² + (5/4)u₅². -/
theorem five_bead_spring_sum_diagonal (q1 q2 q3 q4 q5 : ℝ) :
    (q1 - q2) ^ 2 + (q2 - q3) ^ 2 + (q3 - q4) ^ 2 + (q4 - q5) ^ 2 + (q5 - q1) ^ 2 = 2 * (q2 - (q3 + q1) / 2) ^ 2 + 3 / 2 * (q3 - (2 * q4 + q1) / 3) ^ 2 + 4 / 3 * (q4 - (3 * q5 + q1) / 4) ^ 2 + 5 / 4 * (q5 - q1) ^ 2 := by
  ring

/-- For positive k and Pn, the expression for ⟨uₖ²⟩/σ² obtained from the free-ring covariances equals (k−1)/k, whatever the number of beads Pn. -/
theorem staging_variance_expression_simplifies (k Pn : ℝ) (hk : 0 < k) (hPn : 0 < Pn) :
    (k - 1) / Pn * (Pn + 1 - k - (k - 1) * (Pn - k) / k) = (k - 1) / k := by
  field_simp
  ring

/-- For the three-bead bridge built from the steps x, y, z, the staging variable u₂ = x₂ − x₃/2 equals (x − y)/2. -/
theorem three_bead_u2_in_walk_steps (x y z : ℝ) :
    x - (x + y + z) / 3 - (x + y - 2 * (x + y + z) / 3) / 2 = (x - y) / 2 := by
  ring

/-- For the three-bead bridge built from the steps x, y, z, the staging variable u₃ = x₃ equals (x + y − 2z)/3. -/
theorem three_bead_u3_in_walk_steps (x y z : ℝ) :
    x + y - 2 * (x + y + z) / 3 = (x + y - 2 * z) / 3 := by
  ring

/-- For positive t and tau, a spring of strength 1/t from bead 1 to bead k plus a spring of strength 1/tau from bead k to bead k+1 equals (t+tau)/(t·tau) times the square of x − t·y/(t+tau), plus a spring of strength 1/(t+tau) from bead 1 to bead k+1. -/
theorem complete_square_unequal_springs (x y t tau : ℝ) (ht : 0 < t) (htau : 0 < tau) :
    x ^ 2 / t + (x - y) ^ 2 / tau = (t + tau) / (t * tau) * (x - t * y / (t + tau)) ^ 2 + y ^ 2 / (t + tau) := by
  field_simp
  ring

end StagingVariablesForAPathIntegral
